import Mathlib

/-!
# Algebraic steps toward the vacuum polarisation potential of a screened nucleus

A static potential polarises the Dirac vacuum (units ħ = m = c = 1). To first order it couples free states of opposite energy sign, with momenta p and p′ and energy magnitudes Elo = √(1 + p²) and Ehi = √(1 + p′²), taking Ehi > Elo. Here k = |p′ − p| is the momentum transfer, Sm = Ehi + Elo, Dd = Ehi − Elo, and pdot = p·p′ = (Elo² + Ehi² − 2 − k²)/2. These expressions for Sm, Dd and pdot serve as hypotheses.

The screened nucleus is modelled by V(k) = −4πZα/(k² + ms²), with nuclear charge number Z, fine-structure constant α and inverse screening length ms. After charge renormalisation, the induced potential is a weighted integral of k²V(k)/(k² + 4t²) over t, where Sm² = k² + 4t².
-/

open Real

namespace AlgebraicStepsTowardTheVacuumPolarisation

/-- The numerator Elo·Ehi − p·p′ − 1 in the integrand of the vacuum's density response equals (k² − Dd²)/2. -/
theorem response_numerator_in_energy_difference (k Sm Dd Ehi Elo pdot : ℝ) (hk : 0 < k) (hSm : 0 < Sm) (hDd : 0 < Dd)
    (eEhi : Ehi = (Sm + Dd) / 2) (eElo : Elo = (Sm - Dd) / 2)
    (epdot : pdot = (Elo ^ 2 + Ehi ^ 2 - 2 - k ^ 2) / 2) :
    Elo * Ehi - pdot - 1 = (k ^ 2 - Dd ^ 2) / 2 := by
  subst epdot eElo eEhi
  ring

/-- The quantity p²p′² − (p·p′)², with p² = Elo² − 1 and p′² = Ehi² − 1, equals ((k² − Dd²)(Sm² − k²) − 4k²)/4. -/
theorem momentum_gram_determinant_in_energy_sum_and_difference (k Sm Dd Ehi Elo pdot : ℝ) (hk : 0 < k) (hSm : 0 < Sm) (hDd : 0 < Dd)
    (eEhi : Ehi = (Sm + Dd) / 2) (eElo : Elo = (Sm - Dd) / 2)
    (epdot : pdot = (Elo ^ 2 + Ehi ^ 2 - 2 - k ^ 2) / 2) :
    (Elo ^ 2 - 1) * (Ehi ^ 2 - 1) - pdot ^ 2 = ((k ^ 2 - Dd ^ 2) * (Sm ^ 2 - k ^ 2) - 4 * k ^ 2) / 4 := by
  subst epdot eElo eEhi
  ring

/-- For 4t² ≠ ms², the factor k²/((k² + ms²)(k² + 4t²)) in the integrand of the renormalised potential equals the difference of two momentum-space Yukawa terms, 4t²/(k² + 4t²) − ms²/(k² + ms²), divided by 4t² − ms². -/
theorem screened_potential_integrand_splits_into_two_yukawa_terms (k t ms : ℝ) (hk : 0 < k) (ht : 0 < t) (hms : 0 < ms) (hne : 4 * t ^ 2 - ms ^ 2 ≠ 0) :
    k ^ 2 / ((k ^ 2 + ms ^ 2) * (k ^ 2 + 4 * t ^ 2)) = (4 * t ^ 2 / (k ^ 2 + 4 * t ^ 2) - ms ^ 2 / (k ^ 2 + ms ^ 2)) / (4 * t ^ 2 - ms ^ 2) := by
  field_simp
  ring

end AlgebraicStepsTowardTheVacuumPolarisation
